import Mathlib

/-!
# Energy and direction of a helix in a cubic magnet

A cubic helimagnet (space group P2₁3) has magnetisation S(r), dimensionless and of fixed length S, and energy density (k1/2) Σᵢⱼ(∂ᵢSⱼ)² + dd S·(∇×S) + (k2/2) Σᵢ(∂ᵢSᵢ)². Here k1 is the stiffness, dd the Dzyaloshinskii–Moriya constant and k2 the anisotropic exchange. Applied field, dipolar, elastic and quartic anisotropy energies are left out. The helix is taken as transverse and circular, with its wavevector along the unit vector n, and gg = 1 − Σᵢnᵢ⁴.

The other symbols change meaning. In the vector identity, (a1, a2, a3) is a wavevector and (b1, b2, b3) a real Fourier amplitude of S. In the completed square, a1 is one component of ∇×S and b1 the same component of S. In the last two theorems, a1, a2 and 1 − a1 − a2 are the squared components of n along the cubic axes.
-/

open Real

namespace EnergyAndDirectionOfAHelix

/-- The squared length of the wavevector times that of a real Fourier amplitude equals the square of their cross product plus the square of their dot product. -/
theorem wavevector_amplitude_sq_eq_cross_sq_add_dot_sq (a1 a2 a3 b1 b2 b3 : ℝ) :
    (a1 ^ 2 + a2 ^ 2 + a3 ^ 2) * (b1 ^ 2 + b2 ^ 2 + b3 ^ 2) = (a2 * b3 - a3 * b2) ^ 2 + (a3 * b1 - a1 * b3) ^ 2 + (a1 * b2 - a2 * b1) ^ 2 + (a1 * b1 + a2 * b2 + a3 * b3) ^ 2 := by
  ring

/-- For one component of ∇×S and of S, the stiffness and Dzyaloshinskii–Moriya terms together equal a square with prefactor k1/2 minus dd²·b1²/(2·k1). -/
theorem stiffness_add_dm_eq_completed_square (k1 dd a1 b1 : ℝ) (hk1 : 0 < k1) (hdd : 0 < dd) :
    k1 * a1 ^ 2 / 2 + dd * a1 * b1 = k1 * (a1 + dd * b1 / k1) ^ 2 / 2 - dd ^ 2 * b1 ^ 2 / (2 * k1) := by
  field_simp
  ring

/-- For positive k1, k2, dd and gg, a right-handed helix with wavenumber dd/(k1 + k2·gg/2) has the average energy density −dd²/(2·(k1 + k2·gg/2)), in units of S². -/
theorem helix_energy_at_wavenumber_dd_div_effective_stiffness (k1 k2 dd gg : ℝ) (hk1 : 0 < k1) (hk2 : 0 < k2) (hdd : 0 < dd) (hgg : 0 < gg) :
    (k1 + k2 * gg / 2) * (dd / (k1 + k2 * gg / 2)) ^ 2 / 2 - dd * (dd / (k1 + k2 * gg / 2)) = (-dd ^ 2) / (2 * (k1 + k2 * gg / 2)) := by
  field_simp
  ring

/-- The sum of the fourth powers of the components of n equals 1/3 plus the squared deviations of the three squared components from 1/3. -/
theorem sum_direction_fourth_powers_eq_third_add_deviations (a1 a2 : ℝ) :
    a1 ^ 2 + a2 ^ 2 + (1 - a1 - a2) ^ 2 = 1 / 3 + (a1 - 1 / 3) ^ 2 + (a2 - 1 / 3) ^ 2 + (1 - a1 - a2 - 1 / 3) ^ 2 := by
  ring

/-- The direction function 1 − Σᵢnᵢ⁴ equals twice the sum of the pairwise products of the squared components of n. -/
theorem direction_function_eq_twice_pair_products (a1 a2 : ℝ) :
    1 - a1 ^ 2 - a2 ^ 2 - (1 - a1 - a2) ^ 2 = 2 * (a1 * a2 + a2 * (1 - a1 - a2) + (1 - a1 - a2) * a1) := by
  ring

end EnergyAndDirectionOfAHelix
